import Mathlib

/-!
# Hexagonal warping of a C₃ᵥ surface Dirac cone

Independent electrons in a surface Dirac cone with C₃ᵥ and time-reversal symmetry are described by the minimal model H = v(k_x σ_y − k_y σ_x) + λk³ cos(3θ) σ_z, with v, λ > 0, Pauli matrices σ and wave vector k(cos θ, sin θ). Set k₀ = √(v/λ), κ = k/k₀ and ε = |E|/(vk₀), with energy E measured from the Dirac point.

A constant-energy contour obeys w(1 + w)² = ε⁴cos²(3θ), where w = κ⁴cos²(3θ). With X = k_x/k₀ and Y = k_y/k₀, gm = X³ − 3XY² is the scaled warping term and Fm = X² + Y² + gm² equals ε².

The model is a limit of nearest-neighbour hopping on a triangular lattice of spacing a. The lattice Hamiltonian's spin-independent part is 2t Σⱼ cos(ka cos(θ − 2πj/3)), j = 0, 1, 2, where t is the spin-independent hopping amplitude; th denotes θ.
-/

open Real

namespace HexagonalWarpingOfACSurface

/-- For w > 0, the derivative with respect to w of w(1 + w)², the left side of the contour equation, is (1 + w)(1 + 3w). -/
theorem deriv_contour_equation_left_side (w : ℝ) (hw : 0 < w) :
    deriv (fun w ↦ w * (1 + w) ^ 2) w = (1 + w) * (1 + 3 * w) := by
  have hder : HasDerivAt (fun w ↦ w * (1 + w) ^ 2) _ w :=
    (hasDerivAt_id' _).fun_mul (((hasDerivAt_id' _).const_add 1).fun_pow 2)
  rw [hder.deriv]
  ring

/-- At k = 0, the spin-independent part of the triangular-lattice Hamiltonian equals 6t for every angle θ. -/
theorem spin_independent_hopping_at_zone_centre (th t a : ℝ) (ha : 0 < a) :
    2 * t * (cos (0 * a * cos th) + cos (0 * a * cos (th - 2 * π / 3)) + cos (0 * a * cos (th - 4 * π / 3))) = 6 * t := by
  simp
  ring

/-- Written in powers of Y, the squared scaled energy Fm of the minimal model is exactly X² + X⁶ + (1 − 6X⁴)Y² + 9X²Y⁴. -/
theorem squared_scaled_energy_in_powers_of_y (X Y gm Fm : ℝ) (egm : gm = X ^ 3 - 3 * X * Y ^ 2) (eFm : Fm = X ^ 2 + Y ^ 2 + gm ^ 2) :
    Fm = X ^ 2 + X ^ 6 + (1 - 6 * X ^ 4) * Y ^ 2 + 9 * X ^ 2 * Y ^ 4 := by
  subst eFm egm
  ring

end HexagonalWarpingOfACSurface
